import Mathlib

/-!
# Para fraction and singlet order of H₂, and the even-J fraction of D₂

H₂ and D₂ are treated as rigid rotors in a field-free ideal gas, with even and odd rotational levels J in equilibrium at temperature T. With rotational temperature θ, ze and zo are the sums of (2J+1)·exp(−θJ(J+1)/T) over even and odd J respectively, and q = exp(−2θ/T) is the Boltzmann factor of J = 1. The theorems treat these as positive real numbers.

In H₂, exchange symmetry pairs even J with the nuclear spin singlet (para, weight 1) and odd J with the triplet (ortho, weight 3), so the para fraction is ze/(ze + 3·zo). The singlet order etag is the singlet population minus the mean population of the three triplet states; its expression (ze − zo)/(ze + 3·zo) is taken as a hypothesis. In D₂, the nuclear spin weights are 6 for even J and 3 for odd J.
-/

open Real

namespace ParaFractionAndSingletOrderOf

/-- The singlet order of H₂ equals (4x − 1)/3, where x = ze/(ze + 3·zo) is the para fraction. -/
theorem singlet_order_from_para_fraction (ze zo etag : ℝ) (hze : 0 < ze) (hzo : 0 < zo) (eetag : etag = (ze - zo) / (ze + 3 * zo)) :
    etag = (4 * ze / (ze + 3 * zo) - 1) / 3 := by
  subst eetag
  field_simp
  ring

/-- The singlet order of H₂ equals Δ/(2Z − Δ), where Z = ze + zo and Δ = ze − zo. -/
theorem singlet_order_from_sum_and_difference_of_rotational_sums (ze zo etag : ℝ) (hze : 0 < ze) (hzo : 0 < zo) (hne : 2 * (ze + zo) - (ze - zo) ≠ 0)
    (eetag : etag = (ze - zo) / (ze + 3 * zo)) :
    etag = (ze - zo) / (2 * (ze + zo) - (ze - zo)) := by
  subst eetag
  ring

/-- The even-J fraction of D₂, 6·ze/(6·ze + 3·zo), equals 2/3 plus 2Δ/(3(2·ze + zo)), where Δ = ze − zo. -/
theorem deuterium_even_fraction_eq_two_thirds_plus_correction (ze zo : ℝ) (hze : 0 < ze) (hzo : 0 < zo) :
    6 * ze / (6 * ze + 3 * zo) = 2 / 3 + 2 * (ze - zo) / (3 * (2 * ze + zo)) := by
  field_simp
  ring

/-- For D₂ restricted to the six states of J = 0 and the nine states of J = 1, the even-J fraction 6/(6 + 9q) equals 2/(2 + 3q). -/
theorem deuterium_even_fraction_in_fifteen_state_model (q : ℝ) (hq : 0 < q) :
    6 / (6 + 9 * q) = 2 / (2 + 3 * q) := by
  field_simp
  ring

end ParaFractionAndSingletOrderOf
